import Mathlib

/-!
# Sensitivity of the stripe width in a thin perpendicular film

A laterally infinite film of thickness t in zero applied field is filled with equal, straight stripes, magnetized alternately up and down, perpendicular to the film. M_s is the magnitude of the magnetization within each stripe. The walls between stripes have zero width and energy σ per wall area. For stripes much wider than the film is thick, the leading-order equilibrium width is w₀ = (π/2) e^(−1/2) t exp(πσ/(μ₀M_s²t)), which is taken as given here.

The symbols s and v differ between the two theorems. In the first, v is M_s and s is σ/(μ₀t), and the function is w₀ without its prefactor (π/2) e^(−1/2) t, which does not depend on M_s. In the second, v is t and s is the length σ/(μ₀M_s²), and the function is w₀ without its constant factor (π/2) e^(−1/2).
-/

open Real

namespace SensitivityOfTheStripeWidthIn

/-- At fixed wall energy and film thickness, the logarithmic derivative ∂ln w₀/∂ln M_s of the thin-film stripe width is −2πσ/(μ₀M_s²t). -/
theorem log_derivative_of_thin_film_stripe_width_in_magnetization (s v : ℝ) (hs : 0 < s) (hv : 0 < v) :
    v * deriv (fun v ↦ log (exp (π * s / v ^ 2))) v = (-2) * π * s / v ^ 2 := by
  have hder : HasDerivAt (fun v ↦ log (exp (π * s / v ^ 2))) _ v :=
    ((hasDerivAt_const _ (π * s)).fun_div ((hasDerivAt_id' _).fun_pow 2) (by positivity)).exp.log (by positivity)
  rw [hder.deriv]
  field_simp
  ring

/-- At fixed wall energy and magnetization, the logarithmic derivative ∂ln w₀/∂ln t of the thin-film stripe width is 1 − πσ/(μ₀M_s²t). -/
theorem log_derivative_of_thin_film_stripe_width_in_thickness (s v : ℝ) (hs : 0 < s) (hv : 0 < v) :
    v * deriv (fun v ↦ log (v * exp (π * s / v))) v = 1 - π * s / v := by
  have hder : HasDerivAt (fun v ↦ log (v * exp (π * s / v))) _ v :=
    ((hasDerivAt_id' _).fun_mul ((hasDerivAt_const _ (π * s)).fun_div (hasDerivAt_id' _) (by positivity)).exp).log (by positivity)
  rw [hder.deriv]
  field_simp
  ring

end SensitivityOfTheStripeWidthIn
